import Mathlib

/-!
# Mobile carriers and screening near a semiconductor surface

A thick, uniformly doped semiconductor is in equilibrium, with fully ionised dopants and carriers that follow Boltzmann statistics. The electrostatic potential ψ is zero in the neutral bulk, and y = qψ/(kT) is its dimensionless form. The bulk densities of holes and electrons are pp and nn, and g = (pp − nn)/(pp + nn) is their normalised difference. With the dopant charge eliminated by bulk neutrality, the charge density is ρ = q[pp(exp(−y) − 1) − nn(exp(y) − 1)]. The screening function w(y) is defined by w(0) = 0 and dw/dy = −ρ/(q(pp + nn)). The holes' share of the bulk carriers is (1 + g)/2, the electrons' share (1 − g)/2.
-/

open Real

namespace MobileCarriersAndScreeningNearA

/-- The derivative of ρ/q with respect to the dimensionless potential y, taken at y = 0, is minus the sum of the bulk hole and electron densities. -/
theorem deriv_charge_density_at_zero_potential (pp nn : ℝ) (hpp : 0 < pp) (hnn : 0 < nn) :
    deriv (fun y ↦ pp * (exp (-y) - 1) - nn * (exp y - 1)) 0 = -(pp + nn) := by
  have hder : HasDerivAt (fun y ↦ pp * (exp (-y) - 1) - nn * (exp y - 1)) _ 0 :=
    (((hasDerivAt_id' _).fun_neg.exp.sub_const 1).const_mul pp).fun_sub (((hasDerivAt_id' _).exp.sub_const 1).const_mul nn)
  rw [hder.deriv]
  simp
  ring

/-- For positive y, the hole and electron terms of w, each weighted by that carrier's share of the bulk carrier density, add up to cosh y − 1 − g(sinh y − y). -/
theorem hole_and_electron_terms_sum_to_screening_function (y g : ℝ) (hy : 0 < y) :
    (1 + g) / 2 * (exp (-y) + y - 1) + (1 - g) / 2 * (exp y - y - 1) = cosh y - 1 - g * (sinh y - y) := by
  simp only [Real.sinh_eq, Real.cosh_eq, Real.tanh_eq_sinh_div_cosh]
  field_simp
  ring

end MobileCarriersAndScreeningNearA
